import Mathlib

/-!
# Quadrupole shifts of the ns and nd Rydberg levels of H₂

A Rydberg electron of H₂ (m = 0, atomic units) moves in the Coulomb field of a fixed H₂⁺ core, perturbed by −Qs·P₂(cos θ)/r³, smoothed inside a vanishingly small radius. Qs is the quadrupole moment, nn the principal quantum number, and l and lb denote the orbital quantum number; all are treated as real. The formulas for the angular factor angLL = ⟨l0|P₂|l0⟩ and the radial factor rad = ⟨r⁻³⟩ are premises. Vll is the closed form of the first-order shift. It fails at l = 0, where ⟨r⁻³⟩ diverges and the true shift is zero.

With ρ = 2r/nn and M(k) = ⟨ρ^(k−1)⟩, Kramers' relation for k > −2lb−1 is
(k+1)·M(k+1) − 2nn(2k+1)·M(k) + k((2lb+1)²−k²)·M(k−1) = 0.
Ma, Mb and Mc stand for M(−q), M(−q−1) and M(−q−2), its three moments at k = −q−1.
-/

open Real

namespace QuadrupoleShiftsOfTheNsAnd

/-- For l > 0 and nonzero denominators, the product of −Qs, the angular factor l(l+1)/((2l−1)(2l+3)) and the radial factor 2/(nn³·l(l+1)(2l+1)) equals Vll = −2Qs/(nn³(2l−1)(2l+1)(2l+3)). -/
theorem quadrupole_shift_closed_form_for_positive_l (l nn Qs Vll angLL rad : ℝ) (hl : 0 < l) (hnn : 0 < nn) (hQs : 0 < Qs)
    (hne : nn ^ 3 * (2 * l - 1) * (2 * l + 1) * (2 * l + 3) ≠ 0)
    (hne1 : (2 * l - 1) * (2 * l + 3) ≠ 0)
    (eVll : Vll = (-2) * Qs / (nn ^ 3 * (2 * l - 1) * (2 * l + 1) * (2 * l + 3)))
    (eangLL : angLL = l * (l + 1) / ((2 * l - 1) * (2 * l + 3)))
    (erad : rad = 2 / (nn ^ 3 * l * (l + 1) * (2 * l + 1))) :
    (-Qs) * angLL * rad = Vll := by
  subst erad eangLL eVll
  field_simp

/-- At l = 2, the nd level, the closed form of the shift equals −2Qs/(105·nn³). -/
theorem shift_formula_for_d_state (nn Qs : ℝ) (hnn : 0 < nn) (hQs : 0 < Qs)
    (hne : nn ^ 3 * (2 * 2 - 1) * (2 * 2 + 1) * (2 * 2 + 3) ≠ 0) :
    (-2) * Qs / (nn ^ 3 * (2 * 2 - 1) * (2 * 2 + 1) * (2 * 2 + 3)) = (-2) * Qs / (105 * nn ^ 3) := by
  ring

/-- The closed form of the shift evaluated at l = 0, outside its range of validity, minus its value at l = 2 equals 24Qs/(35·nn³), the false ns–nd separation. -/
theorem false_s_d_separation_from_shift_formula_at_l_zero (nn Qs : ℝ) (hnn : 0 < nn) (hQs : 0 < Qs)
    (hne : nn ^ 3 * (2 * 0 - 1) * (2 * 0 + 1) * (2 * 0 + 3) ≠ 0)
    (hne1 : nn ^ 3 * (2 * 2 - 1) * (2 * 2 + 1) * (2 * 2 + 3) ≠ 0) :
    (-2) * Qs / (nn ^ 3 * (2 * 0 - 1) * (2 * 0 + 1) * (2 * 0 + 3)) - (-2) * Qs / (nn ^ 3 * (2 * 2 - 1) * (2 * 2 + 1) * (2 * 2 + 3)) = 24 * Qs / (35 * nn ^ 3) := by
  ring

/-- The negative of the left side of Kramers' relation at k = −q−1 equals (q+1)(2lb−q)(2lb+q+2)·Mc − 2nn(2q+1)·Mb + q·Ma, as an algebraic identity for positive values of the variables. -/
theorem kramers_expression_at_reflected_index (q nn Ma Mb Mc lb : ℝ) (hq : 0 < q) (hnn : 0 < nn) (hMa : 0 < Ma) (hMb : 0 < Mb)
    (hMc : 0 < Mc) (hlb : 0 < lb) :
    -(((-q) - 1 + 1) * Ma - 2 * nn * (2 * ((-q) - 1) + 1) * Mb + ((-q) - 1) * ((2 * lb + 1) ^ 2 - ((-q) - 1) ^ 2) * Mc) = (q + 1) * (2 * lb - q) * (2 * lb + q + 2) * Mc - 2 * nn * (2 * q + 1) * Mb + q * Ma := by
  ring

end QuadrupoleShiftsOfTheNsAnd
